import Mathlib

/-!
# Temperature of the maximum stress-voiding rate in a metal line

Voids grow in a current-free metal line at the rate C(T₀ − T)^N exp(−Q/(kT)) for absolute temperatures 0 < T < T₀. Here T₀ is the stress-free temperature, Q the activation energy, N the stress exponent and k the Boltzmann constant. The premises are that C, Q and N are positive and independent of T, and that the voids have not yet relaxed the stress.

With θ = Q/(Nk), the rate peaks at Tₘ = (θ/2)(√(1 + 4T₀/θ) − 1). With u = Tₘ/T₀, the peak responds to θ as ∂Tₘ/∂ln θ = T₀·u(1 − u)/(2 − u). If the prefactor is instead proportional to 1/T, the peak temperature solves (N − 1)T² + (q + T₀)T − qT₀ = 0, where q = Q/k.

In the theorems, t0 is T₀, th is θ, n is N, and u and q are as above.
-/

open Real

namespace TemperatureOfTheMaximumStressVoiding

/-- For positive T₀ and θ, the derivative of the peak temperature Tₘ = (θ/2)(√(1 + 4T₀/θ) − 1) with respect to the stress-free temperature T₀, at fixed θ, is 1/√(1 + 4T₀/θ). -/
theorem peak_temperature_deriv_wrt_stress_free_temperature (t0 th : ℝ) (ht0 : 0 < t0) (hth : 0 < th) :
    deriv (fun t0 ↦ th / 2 * (√(1 + 4 * t0 / th) - 1)) t0 = 1 / √(1 + 4 * t0 / th) := by
  have hder : HasDerivAt (fun t0 ↦ th / 2 * (√(1 + 4 * t0 / th) - 1)) _ t0 :=
    ((((((hasDerivAt_id' _).const_mul 4).div_const th).const_add 1).sqrt (by positivity)).sub_const 1).const_mul (th / 2)
  rw [hder.deriv]
  field_simp
  ring

/-- For u > 0 and u ≠ 2, the expression u(1 − u)/(2 − u) for the scaled peak response (1/T₀)·∂Tₘ/∂ln θ has the derivative (u² − 4u + 2)/(2 − u)² with respect to u. -/
theorem scaled_peak_response_deriv_wrt_temperature_ratio (u : ℝ) (hu : 0 < u) (hne : 2 - u ≠ 0) (hne1 : (2 - u) ^ 2 ≠ 0) :
    deriv (fun u ↦ u * (1 - u) / (2 - u)) u = (u ^ 2 - 4 * u + 2) / (2 - u) ^ 2 := by
  have hder : HasDerivAt (fun u ↦ u * (1 - u) / (2 - u)) _ u :=
    ((hasDerivAt_id' _).fun_mul ((hasDerivAt_id' _).const_sub 1)).fun_div ((hasDerivAt_id' _).const_sub 2) hne
  rw [hder.deriv]
  ring

/-- The numerator u² − 4u + 2 in the derivative of the scaled peak response factors as (u − (2 − √2))(u − (2 + √2)). -/
theorem scaled_peak_response_deriv_numerator_factorization (u : ℝ) (hu : 0 < u) :
    u ^ 2 - 4 * u + 2 = (u - (2 - √2)) * (u - (2 + √2)) := by
  grind

/-- The quadratic (N − 1)T² + (q + T₀)T − qT₀ in the peak condition for a prefactor proportional to 1/T takes the value NT₀² at the stress-free temperature T = T₀. -/
theorem inverse_temperature_prefactor_quadratic_at_stress_free_temperature (t0 q n : ℝ) (ht0 : 0 < t0) (hq : 0 < q) (hn : 0 < n) :
    (n - 1) * t0 ^ 2 + (q + t0) * t0 - q * t0 = n * t0 ^ 2 := by
  ring

end TemperatureOfTheMaximumStressVoiding
